import Mathlib

/-!
# Bake temperature and gel dose in a three-state model of a zirconium-oxo resist

Links between clusters in a model zirconium-oxo film are protected, activated or condensed. Exposure activates a fraction a of them. An isothermal bake at absolute temperature Tt condenses activated links irreversibly, with first-order rate constant k = A·exp(−th/Tt), where A is the Arrhenius prefactor and th = E/R is the activation energy divided by the gas constant. With x = k × (bake time), the bake leaves a fraction a·exp(−x) activated and a·(1 − exp(−x)) condensed.

The film gels at a fixed condensed fraction. With a proportional to dose, the gel dose is proportional to 1/(1 − exp(−x)), so fixing it fixes x. The factor B(x) = x/(exp(x) − 1) is minus the derivative of ln(gel dose) with respect to ln x.

In a variant with saturating exposure, the activated fraction is 1 − exp(−sg·z), where z is the dose and sg the initial activation per unit dose.
-/

open Real

namespace BakeTemperatureAndGelDoseIn

/-- At the end of the bake, x times the ratio of the activated fraction to the condensed fraction equals B(x) = x/(exp(x) − 1), whatever the initially activated fraction a > 0. -/
theorem activated_to_condensed_ratio_gives_bake_factor (x a : ℝ) (hx : 0 < x) (ha : 0 < a) (hne : a * (1 - exp (-x)) ≠ 0) (hne1 : exp x - 1 ≠ 0) :
    x * a * exp (-x) / (a * (1 - exp (-x))) = x / (exp x - 1) := by
  simp only [Real.exp_add, Real.exp_sub, Real.exp_neg]
  field_simp

/-- For reduced bake time x > 0, the derivative of B(x) = x/(exp(x) − 1) with respect to x is ((1 − x)·exp(x) − 1)/(exp(x) − 1)². -/
theorem derivative_of_bake_factor (x : ℝ) (hx : 0 < x) (hne : exp x - 1 ≠ 0) (hne1 : (exp x - 1) ^ 2 ≠ 0) :
    deriv (fun x ↦ x / (exp x - 1)) x = ((1 - x) * exp x - 1) / (exp x - 1) ^ 2 := by
  have hder : HasDerivAt (fun x ↦ x / (exp x - 1)) _ x :=
    (hasDerivAt_id' _).fun_div ((hasDerivAt_id' _).exp.sub_const 1) hne
  rw [hder.deriv]
  ring

/-- At fixed reduced bake time x, the logarithm of the bake time x/k has derivative −th/Tt² with respect to the temperature Tt. -/
theorem log_bake_time_temperature_slope_at_fixed_reduced_time (x th Tt A : ℝ) (hx : 0 < x) (hth : 0 < th) (hTt : 0 < Tt) (hA : 0 < A) :
    deriv (fun Tt ↦ log (x / (A * exp ((-th) / Tt)))) Tt = (-th) / Tt ^ 2 := by
  have hder : HasDerivAt (fun Tt ↦ log (x / (A * exp ((-th) / Tt)))) _ Tt :=
    ((hasDerivAt_const _ x).fun_div (((hasDerivAt_const _ (-th)).fun_div (hasDerivAt_id' _) (by positivity)).exp.const_mul A) (by positivity)).log (by positivity)
  rw [hder.deriv]
  field_simp
  ring

/-- The derivative of the saturating activated fraction 1 − exp(−sg·z) with respect to the dose z equals sg times the fraction of links still protected. -/
theorem saturating_activation_rate_proportional_to_protected_fraction (z sg : ℝ) (hz : 0 < z) (hsg : 0 < sg) :
    deriv (fun z ↦ 1 - exp ((-sg) * z)) z = sg * (1 - (1 - exp ((-sg) * z))) := by
  have hder : HasDerivAt (fun z ↦ 1 - exp ((-sg) * z)) _ z :=
    ((hasDerivAt_id' _).const_mul (-sg)).exp.const_sub 1
  rw [hder.deriv]
  ring

end BakeTemperatureAndGelDoseIn
